import Mathlib

/-!
# Burst and steady growth when adsorbates decompose and reopen sites

An aminosilane vapour meets a flat, hot silicon oxide surface whose sites are all free at time t = 0. A free site captures a molecule at rate a > 0. An adsorbate decomposes at rate d > 0 and returns one free site. Each site holds at most one adsorbate, nothing desorbs, and the rates are constant, uniform, and independent of neighbours and adsorbate age.

Here k = a + d, and th = (a/k)(1 − exp(−kt)) is the coverage, the fraction of sites holding an intact adsorbate at time t. The uptake, the mean number of captures per initial site, is U(t) = vt + (a/k)²(1 − exp(−kt)): steady growth at rate v = ad/k plus a saturating burst. The variable p > 0 is the Laplace variable conjugate to t; summing over a site's successive captures gives the uptake's transform as a(p + d)/(p²(p + k)).
-/

open Real

namespace BurstAndSteadyGrowthWhenAdsorbates

/-- For t > 0, the time derivative of the coverage (a/k)(1 − exp(−kt)) equals the capture rate on free sites, a(1 − th), minus the decomposition rate on occupied sites, d·th. -/
theorem coverage_satisfies_site_balance (a d t k th : ℝ) (ha : 0 < a) (hd : 0 < d) (ht : 0 < t) (ek : k = a + d)
    (eth : th = a / k * (1 - exp ((-k) * t))) :
    deriv (fun t ↦ a / (a + d) * (1 - exp ((-(a + d)) * t))) t = a * (1 - th) - d * th := by
  subst eth ek
  have hder : HasDerivAt (fun t ↦ a / (a + d) * (1 - exp ((-(a + d)) * t))) _ t :=
    (((hasDerivAt_id' _).const_mul (-(a + d))).exp.const_sub 1).const_mul (a / (a + d))
  rw [hder.deriv]
  field_simp
  ring

/-- For t > 0, the uptake minus the coverage, which is the number of decomposed molecules per initial site, has the time derivative d·th. -/
theorem uptake_minus_coverage_grows_at_decomposition_rate (a d t k th : ℝ) (ha : 0 < a) (hd : 0 < d) (ht : 0 < t) (ek : k = a + d)
    (eth : th = a / k * (1 - exp ((-k) * t))) :
    deriv (fun t ↦ a * d * t / (a + d) + (a / (a + d)) ^ 2 * (1 - exp ((-(a + d)) * t)) - a / (a + d) * (1 - exp ((-(a + d)) * t))) t = d * th := by
  subst eth ek
  have hder : HasDerivAt (fun t ↦ a * d * t / (a + d) + (a / (a + d)) ^ 2 * (1 - exp ((-(a + d)) * t)) - a / (a + d) * (1 - exp ((-(a + d)) * t))) _ t :=
    ((((hasDerivAt_id' _).const_mul (a * d)).div_const (a + d)).fun_add ((((hasDerivAt_id' _).const_mul (-(a + d))).exp.const_sub 1).const_mul ((a / (a + d)) ^ 2))).fun_sub ((((hasDerivAt_id' _).const_mul (-(a + d))).exp.const_sub 1).const_mul (a / (a + d)))
  rw [hder.deriv]
  field_simp
  ring

/-- The expression a(p + d)/(p²(p + k)) for the Laplace transform of the uptake splits into the steady-growth term ad/(kp²) and the burst term (a/k)²(1/p − 1/(p + k)). -/
theorem uptake_transform_partial_fractions (a d p k : ℝ) (ha : 0 < a) (hd : 0 < d) (hp : 0 < p) (ek : k = a + d) :
    a * (p + d) / (p ^ 2 * (p + k)) = a * d / (k * p ^ 2) + (a / k) ^ 2 * (1 / p - 1 / (p + k)) := by
  subst ek
  field_simp
  ring

/-- With the decomposition rate set to zero, the uptake formula reduces to the self-limiting law 1 − exp(−at). -/
theorem uptake_is_self_limiting_without_decomposition (a t : ℝ) (ha : 0 < a) (ht : 0 < t) (hne : a + 0 ≠ 0) :
    a * 0 * t / (a + 0) + (a / (a + 0)) ^ 2 * (1 - exp ((-(a + 0)) * t)) = 1 - exp ((-a) * t) := by
  field_simp
  ring

/-- At fixed d, the logarithmic sensitivity of the steady growth rate v = ad/(a + d) to the capture rate, a·∂(ln v)/∂a, equals d/k. -/
theorem steady_rate_log_sensitivity_to_capture (a d k : ℝ) (ha : 0 < a) (hd : 0 < d) (ek : k = a + d) :
    a * deriv (fun a ↦ log (a * d / (a + d))) a = d / k := by
  subst ek
  have hder : HasDerivAt (fun a ↦ log (a * d / (a + d))) _ a :=
    (((hasDerivAt_id' _).mul_const d).fun_div ((hasDerivAt_id' _).add_const d) (by positivity)).log (by positivity)
  rw [hder.deriv]
  field_simp
  ring

/-- At fixed a, the logarithmic sensitivity of the steady growth rate v = ad/(a + d) to the decomposition rate, d·∂(ln v)/∂d, equals a/k. -/
theorem steady_rate_log_sensitivity_to_decomposition (a d k : ℝ) (ha : 0 < a) (hd : 0 < d) (ek : k = a + d) :
    d * deriv (fun d ↦ log (a * d / (a + d))) d = a / k := by
  subst ek
  have hder : HasDerivAt (fun d ↦ log (a * d / (a + d))) _ d :=
    (((hasDerivAt_id' _).const_mul a).fun_div ((hasDerivAt_id' _).const_add a) (by positivity)).log (by positivity)
  rw [hder.deriv]
  field_simp
  ring

end BurstAndSteadyGrowthWhenAdsorbates
